import Mathlib

/-!
# A Li nucleus in a quartic well: two steps of the self-consistent harmonic approximation

A Li nucleus of mass m in a model of LiH moves in the well V(y) = k·y²/2 + gq·y⁴/4 per Cartesian component y. Units have ħ = 1, and t is the thermal energy (Boltzmann's constant times temperature). The pure-quantum self-consistent harmonic approximation splits each path into its centroid x and Gaussian fluctuations of variance v. Va is V smeared over these fluctuations, and the trial stiffness is κ = k + 3·gq·(x² + v). The effective centroid potential is a logarithmic term plus Va − κv/2. The kinetic energy per component is t/2 plus the centroid average of κv/2.

For the harmonic well (gq = 0, κ = k), fh = √(k/m)/(2t), the mean-square displacement is sh = 1/(2√(mk)·tanh fh), its quantum part is v = sh − t/k, and kh = k·sh/2. These expressions are taken as premises.
-/

open Real

namespace ALiNucleusInAQuartic

/-- For positive k, gq, v and x, the smeared potential Va minus κv/2, with κ = k + 3·gq·(x² + v), equals the bare potential at the centroid, k·x²/2 + gq·x⁴/4, minus 3·gq·v²/4. -/
theorem smeared_potential_minus_trial_term (k gq v x Va : ℝ) (hk : 0 < k) (hgq : 0 < gq) (hv : 0 < v) (hx : 0 < x)
    (eVa : Va = k * (x ^ 2 + v) / 2 + gq * (x ^ 4 + 6 * x ^ 2 * v + 3 * v ^ 2) / 4) :
    Va - (k + 3 * gq * (x ^ 2 + v)) * v / 2 = k * x ^ 2 / 2 + gq * x ^ 4 / 4 - 3 * gq * v ^ 2 / 4 := by
  subst eVa
  ring

/-- In the harmonic well, the classical kinetic energy t/2 and the quantum contribution k·(sh − t/k)/2 add up to kh = k·sh/2, half the stiffness times the mean-square displacement. -/
theorem harmonic_kinetic_energy_from_classical_and_quantum_parts (m k t fh sh kh : ℝ) (hm : 0 < m) (hk : 0 < k) (ht : 0 < t)
    (efh : fh = √(k / m) / (2 * t)) (esh : sh = 1 / (2 * √(m * k) * tanh fh))
    (ekh : kh = k * sh / 2) :
    t / 2 + k * (1 / (2 * √(m * k) * tanh (√(k / m) / (2 * t))) - t / k) / 2 = kh := by
  subst ekh esh efh
  field_simp
  ring

end ALiNucleusInAQuartic
